import Mathlib

/-!
# Force and pressure of a quantum particle on hard walls: interval and right isosceles triangle

A nonrelativistic particle of mass m is confined by hard walls, with zero potential inside; Cc = ħ²/2m. A normalised stationary state ψ exerts the local wall pressure Cc·(∂ψ/∂ν)², where ∂/∂ν is the derivative along the outward normal. This formula and the following energies and wave function are taken as given.

For an interval of length L, the level with quantum number nq has energy EnA = Cc·nq²·π²/L², and the force on a wall is minus the derivative of this energy with respect to L.

For the right isosceles triangle 0 < y < x < L, with Cartesian coordinates x and y, L is the length of each leg and the area is L²/2. The state considered is ψ = (2/L)·[sin(πx/L)·sin(2πy/L) − sin(2πx/L)·sin(πy/L)], with energy EnT = 5·Cc·π²/L². On the leg y = 0 the normal derivative is −∂ψ/∂y.
-/

open Real

namespace ForceAndPressureOfAQuantum

/-- For a particle in an interval of length L, the wall force, minus the derivative of the level's energy with respect to L, equals 2·EnA/L. -/
theorem interval_wall_force_eq_twice_energy_div_length (L Cc nq EnA : ℝ) (hL : 0 < L) (hCc : 0 < Cc) (hnq : 0 < nq)
    (eEnA : EnA = Cc * nq ^ 2 * π ^ 2 / L ^ 2) :
    -deriv (fun L ↦ Cc * nq ^ 2 * π ^ 2 / L ^ 2) L = 2 * EnA / L := by
  subst eEnA
  have hder : HasDerivAt (fun L ↦ Cc * nq ^ 2 * π ^ 2 / L ^ 2) _ L :=
    (hasDerivAt_const _ (Cc * nq ^ 2 * π ^ 2)).fun_div ((hasDerivAt_id' _).fun_pow 2) (by positivity)
  rw [hder.deriv]
  field_simp
  ring

/-- For the triangle state ψ, the local pressure Cc·(∂ψ/∂y)² on the leg y = 0 equals (Cc·π²/L⁴)·4·(2 sin θ − sin 2θ)², where θ = πx/L. -/
theorem triangle_local_pressure_on_leg_y_zero (x L Cc : ℝ) (hx : 0 < x) (hL : 0 < L) (hCc : 0 < Cc) :
    Cc * (deriv (fun y ↦ 2 / L * (sin (π * x / L) * sin (2 * π * y / L) - sin (2 * π * x / L) * sin (π * y / L))) 0) ^ 2 = Cc * π ^ 2 / L ^ 4 * 4 * (2 * sin (π * x / L) - sin (2 * π * x / L)) ^ 2 := by
  have hder : HasDerivAt (fun y ↦ 2 / L * (sin (π * x / L) * sin (2 * π * y / L) - sin (2 * π * x / L) * sin (π * y / L))) _ 0 :=
    (((((hasDerivAt_id' _).const_mul (2 * π)).div_const L).sin.const_mul (sin (π * x / L))).fun_sub ((((hasDerivAt_id' _).const_mul π).div_const L).sin.const_mul (sin (2 * π * x / L)))).const_mul (2 / L)
  rw [hder.deriv]
  simp
  ring

/-- The energy EnT = 5·Cc·π²/L² of the triangle state, divided by the area L²/2, equals 10·Cc·π²/L⁴. -/
theorem triangle_state_energy_per_area (L Cc EnT : ℝ) (hL : 0 < L) (hCc : 0 < Cc) (eEnT : EnT = 5 * Cc * π ^ 2 / L ^ 2) :
    EnT / (L ^ 2 / 2) = 10 * Cc * π ^ 2 / L ^ 4 := by
  subst eEnT
  ring

end ForceAndPressureOfAQuantum
